import Mathlib

/-!
# Drive current of a silicon transistor with backscattering

A silicon transistor operates in saturation. Its carriers are nondegenerate and occupy one isotropic parabolic band, and the drain injects none over the source barrier. Forward and returning carriers both have mean speed v, the injection velocity. The mobility is mob, the critical length for backscattering is ell, and th = k_B·T/q is the thermal voltage, with q the elementary charge.

The premises are the mean free path for backscattering, lam = 2·th·mob/v, the fraction of the injected flux that returns to the source, r = ell/(ell + lam), and the normalized current J = v·(1 − r)/(1 + r). Here J is the drive current divided by the transistor width and by the charge per area at the top of the barrier, so it has the unit of a velocity. The ballistic efficiency is B = lam/(lam + 2·ell).
-/

open Real

namespace DriveCurrentOfASiliconTransistor

/-- The drive current per width and per charge per area equals the injection velocity times the ballistic efficiency. -/
theorem normalized_current_eq_injection_velocity_mul_ballistic_efficiency (v mob ell th lam B r J : ℝ) (hv : 0 < v) (hmob : 0 < mob) (hell : 0 < ell)
    (hth : 0 < th) (elam : lam = 2 * th * mob / v) (eB : B = lam / (lam + 2 * ell))
    (er : r = ell / (ell + lam)) (eJ : J = v * (1 - r) / (1 + r)) :
    J = v * B := by
  subst eJ er eB elam
  field_simp
  ring

/-- The reciprocal of the normalized current is the sum of the reciprocal injection velocity and the critical length divided by the product of thermal voltage and mobility. -/
theorem inv_normalized_current_eq_injection_term_add_mobility_term (v mob ell th lam r J : ℝ) (hv : 0 < v) (hmob : 0 < mob) (hell : 0 < ell) (hth : 0 < th)
    (hne : J ≠ 0) (elam : lam = 2 * th * mob / v) (er : r = ell / (ell + lam))
    (eJ : J = v * (1 - r) / (1 + r)) :
    1 / J = 1 / v + ell / (th * mob) := by
  subst eJ er elam
  field_simp
  ring

end DriveCurrentOfASiliconTransistor
